import Mathlib

/-!
# Bias of Arrhenius extrapolation for a Vogel–Fulcher–Tammann life

An amorphous phase-change bit, an undercooled liquid with Vogel–Fulcher–Tammann (VFT) viscosity η, crystallises at a front speed proportional to a power of 1/η. Its life t at temperature T obeys ln t = a + b/(T−th), with a, b taken positive and th the VFT temperature. Temperatures lie between the glass transition temperature Tq > th and melting. Ts is the target temperature, Tr the reference temperature, x = 1/Ts, x1 = 1/Tr, and x2 a second inverse reference temperature. The Arrhenius plot shows ln t against x; its slope is the apparent activation energy divided by k_B. The bias is ln t minus its tangent at x1. Further, z = th·(x−x1)/(1−th·x1) and kk = b/(th·(1−th·x1)). In the fragility theorem, r = Tq/T, log is the natural logarithm, and b is instead the viscosity constant in ln(η/η∞) = b/(T−th).
-/

open Real

namespace BiasOfArrheniusExtrapolationForA

/-- In terms of the inverse temperature x, the VFT logarithm of the life is a + b·x/(1 − th·x). -/
theorem vft_log_life_in_inverse_temperature (a b th x : ℝ) (ha : 0 < a) (hb : 0 < b) (hth : 0 < th) (hx : 0 < x)
    (hne : 1 / x - th ≠ 0) (hne1 : 1 - th * x ≠ 0) :
    a + b / (1 / x - th) = a + b * x / (1 - th * x) := by
  field_simp

/-- The slope of the Arrhenius plot of the VFT life at x is b/(1 − th·x)². -/
theorem arrhenius_plot_slope (a b th x : ℝ) (ha : 0 < a) (hb : 0 < b) (hth : 0 < th) (hx : 0 < x)
    (hne : 1 - th * x ≠ 0) (hne1 : (1 - th * x) ^ 2 ≠ 0) :
    deriv (fun x ↦ a + b * x / (1 - th * x)) x = b / (1 - th * x) ^ 2 := by
  have hder : HasDerivAt (fun x ↦ a + b * x / (1 - th * x)) _ x :=
    (((hasDerivAt_id' _).const_mul b).fun_div (((hasDerivAt_id' _).const_mul th).const_sub 1) hne).const_add a
  rw [hder.deriv]
  ring

/-- The apparent activation energy divided by k_B, computed as −Ts² times the temperature derivative of ln t, equals b·(Ts/(Ts − th))². -/
theorem apparent_activation_energy_over_boltzmann_constant (a b th Ts : ℝ) (ha : 0 < a) (hb : 0 < b) (hth : 0 < th) (hTs : 0 < Ts)
    (hne : Ts - th ≠ 0) :
    (-Ts ^ 2) * deriv (fun Ts ↦ a + b / (Ts - th)) Ts = b * (Ts / (Ts - th)) ^ 2 := by
  have hder : HasDerivAt (fun Ts ↦ a + b / (Ts - th)) _ Ts :=
    ((hasDerivAt_const _ b).fun_div ((hasDerivAt_id' _).sub_const th) hne).const_add a
  rw [hder.deriv]
  field_simp
  ring

/-- From inverse temperature x1 to x, the logarithm of the life changes by b·(x − x1)/((1 − th·x)(1 − th·x1)). -/
theorem log_life_change_between_two_temperatures (b th x x1 : ℝ) (hb : 0 < b) (hth : 0 < th) (hx : 0 < x) (hx1 : 0 < x1)
    (hne : 1 - th * x ≠ 0) (hne1 : 1 - th * x1 ≠ 0) (hne2 : (1 - th * x) * (1 - th * x1) ≠ 0) :
    b * x / (1 - th * x) - b * x1 / (1 - th * x1) = b * (x - x1) / ((1 - th * x) * (1 - th * x1)) := by
  grind

/-- The logarithm of the life at x minus the value of its tangent drawn at x1 is exactly b·th·(x − x1)²/((1 − th·x)(1 − th·x1)²). -/
theorem tangent_extrapolation_bias (a b th x x1 : ℝ) (ha : 0 < a) (hb : 0 < b) (hth : 0 < th) (hx : 0 < x) (hx1 : 0 < x1)
    (hne : 1 - th * x ≠ 0) (hne1 : 1 - th * x1 ≠ 0)
    (hne2 : (1 - th * x) * (1 - th * x1) ^ 2 ≠ 0) :
    a + b * x / (1 - th * x) - (a + b * x1 / (1 - th * x1)) - deriv (fun x1 ↦ a + b * x1 / (1 - th * x1)) x1 * (x - x1) = b * th * (x - x1) ^ 2 / ((1 - th * x) * (1 - th * x1) ^ 2) := by
  have hder : HasDerivAt (fun x1 ↦ a + b * x1 / (1 - th * x1)) _ x1 :=
    (((hasDerivAt_id' _).const_mul b).fun_div (((hasDerivAt_id' _).const_mul th).const_sub 1) hne1).const_add a
  rw [hder.deriv]
  grind

/-- Written in the target and reference temperatures, the expression for the bias becomes b·th·(Tr − Ts)²/(Ts·(Ts − th)(Tr − th)²). -/
theorem tangent_bias_in_temperatures (b th Ts Tr : ℝ) (hb : 0 < b) (hth : 0 < th) (hTs : 0 < Ts) (hTr : 0 < Tr)
    (hne : (1 - th * (1 / Ts)) * (1 - th * (1 / Tr)) ^ 2 ≠ 0)
    (hne1 : Ts * (Ts - th) * (Tr - th) ^ 2 ≠ 0) :
    b * th * (1 / Ts - 1 / Tr) ^ 2 / ((1 - th * (1 / Ts)) * (1 - th * (1 / Tr)) ^ 2) = b * th * (Tr - Ts) ^ 2 / (Ts * (Ts - th) * (Tr - th) ^ 2) := by
  field_simp

/-- The ratio of the VFT denominators 1 − th/T at the reference and target temperatures, minus one, equals th·(Tr − Ts)/(Tr·(Ts − th)). -/
theorem vft_denominator_ratio_minus_one (th Ts Tr : ℝ) (hth : 0 < th) (hTs : 0 < Ts) (hTr : 0 < Tr) (hne : 1 - th / Ts ≠ 0)
    (hne1 : Tr * (Ts - th) ≠ 0) :
    (1 - th / Tr) / (1 - th / Ts) - 1 = th * (Tr - Ts) / (Tr * (Ts - th)) := by
  grind

/-- The fragility index, the slope of log₁₀(η/η∞) against r = Tq/T at the glass transition r = 1, equals b·Tq/((Tq − th)²·ln 10). Here b is the viscosity constant. -/
theorem fragility_index_of_vft_viscosity (b th Tq : ℝ) (hb : 0 < b) (hth : 0 < th) (hTq : 0 < Tq) (hne : log 10 ≠ 0)
    (hne1 : Tq / 1 - th ≠ 0) (hne2 : (Tq - th) ^ 2 * log 10 ≠ 0) :
    deriv (fun r ↦ b / (Tq / r - th) / log 10) 1 = b * Tq / ((Tq - th) ^ 2 * log 10) := by
  have hder : HasDerivAt (fun r ↦ b / (Tq / r - th) / log 10) _ 1 :=
    ((hasDerivAt_const _ b).fun_div (((hasDerivAt_const _ Tq).fun_div (hasDerivAt_id' _) (by positivity)).sub_const th) (by positivity)).div_const (log 10)
  rw [hder.deriv]
  field_simp
  ring

/-- The expression for the bias equals the product of b·(Tr/(Tr − th))², which is the apparent activation energy at Tr divided by k_B, and the factors (Tr − Ts)²/(Ts·Tr²) and th/(Ts − th). -/
theorem tangent_bias_from_reference_activation_energy (b th Ts Tr : ℝ) (hb : 0 < b) (hth : 0 < th) (hTs : 0 < Ts) (hTr : 0 < Tr)
    (hne : Ts - th ≠ 0) (hne1 : Tr - th ≠ 0) (hne2 : Ts * (Ts - th) * (Tr - th) ^ 2 ≠ 0) :
    b * (Tr / (Tr - th)) ^ 2 * (Tr - Ts) ^ 2 / (Ts * Tr ^ 2) * th / (Ts - th) = b * th * (Tr - Ts) ^ 2 / (Ts * (Ts - th) * (Tr - th) ^ 2) := by
  field_simp

/-- At fixed target temperature, the factor th/(Ts − th) of the bias has derivative Ts/(Ts − th)² with respect to the VFT temperature th. -/
theorem bias_factor_derivative_in_vft_temperature (th Ts : ℝ) (hth : 0 < th) (hTs : 0 < Ts) (hne : Ts - th ≠ 0) (hne1 : (Ts - th) ^ 2 ≠ 0) :
    deriv (fun th ↦ th / (Ts - th)) th = Ts / (Ts - th) ^ 2 := by
  have hder : HasDerivAt (fun th ↦ th / (Ts - th)) _ th :=
    (hasDerivAt_id' _).fun_div ((hasDerivAt_id' _).const_sub Ts) hne
  rw [hder.deriv]
  ring

/-- The bias in the form kk·z²/(1 − z) has derivative kk·z·(2 − z)/(1 − z)² with respect to the reduced extrapolation distance z. -/
theorem bias_derivative_in_reduced_distance (kk z : ℝ) (hkk : 0 < kk) (hz : 0 < z) (hne : 1 - z ≠ 0) (hne1 : (1 - z) ^ 2 ≠ 0) :
    deriv (fun z ↦ kk * z ^ 2 / (1 - z)) z = kk * z * (2 - z) / (1 - z) ^ 2 := by
  have hder : HasDerivAt (fun z ↦ kk * z ^ 2 / (1 - z)) _ z :=
    (((hasDerivAt_id' _).fun_pow 2).const_mul kk).fun_div ((hasDerivAt_id' _).const_sub 1) hne
  rw [hder.deriv]
  ring

/-- The Arrhenius line through the lives at x1 and x2 has slope b/((1 − th·x1)(1 − th·x2)). The change in ln t from x1 to x minus the change along a line of this slope is b·th·(x − x1)(x − x2)/((1 − th·x)(1 − th·x1)(1 − th·x2)). -/
theorem two_point_arrhenius_line_bias (b th x x1 x2 : ℝ) (hb : 0 < b) (hth : 0 < th) (hx : 0 < x) (hx1 : 0 < x1) (hx2 : 0 < x2)
    (hne : 1 - th * x ≠ 0) (hne1 : 1 - th * x1 ≠ 0)
    (hne2 : (1 - th * x1) * (1 - th * x2) ≠ 0)
    (hne3 : (1 - th * x) * (1 - th * x1) * (1 - th * x2) ≠ 0) :
    b * x / (1 - th * x) - b * x1 / (1 - th * x1) - b * (x - x1) / ((1 - th * x1) * (1 - th * x2)) = b * th * (x - x1) * (x - x2) / ((1 - th * x) * (1 - th * x1) * (1 - th * x2)) := by
  grind

end BiasOfArrheniusExtrapolationForA
